import Mathlib

/-!
# Hot-electron noise and conduction with acoustic phonon scattering

A uniform, nondegenerate electron gas of fixed density carries current in a constant field E. The electrons are Maxwellian at temperature Tₑ in one isotropic parabolic band, and only quasi-elastic acoustic scattering couples them to a lattice at T₀. Drift energy is neglected, frequencies lie far below the momentum relaxation rate, and the current and energy-exchange noise sources are uncorrelated.

m1 is the electron mass, s1 the sound speed, q1 the elementary charge and m0 the mobility at Tₑ = T₀. x is E/E_c with E_c = √(32/(3π))·s1/m0. Both t and thx stand for Tₑ/T₀; thx is its steady value at field x. at' is the feedback parameter (σ_d/σ − 1)/2, where σ is the conductivity j/E, σ_d the static differential conductivity dj/dE, and j the current density.
-/

open Real

namespace HotElectronNoiseAndConductionWith

/-- The power lost per electron to the lattice is a coefficient times √t·(t − 1). Writing the relaxation time in this coefficient through the mobility m0 cancels the electron mass and gives 32·q1·s1²/(3π·m0). -/
theorem energy_loss_coefficient_in_terms_of_mobility (m1 s1 q1 m0 : ℝ) (hm1 : 0 < m1) (hs1 : 0 < s1) (hq1 : 0 < q1) (hm0 : 0 < m0) :
    8 * m1 * s1 ^ 2 / (√π * (3 * √π * m1 * m0 / (4 * q1))) = 32 * q1 * s1 ^ 2 / (3 * π * m0) := by
  field_simp
  rw [Real.sq_sqrt (by positivity)]
  ring

/-- The derivative of the scaled current density x/√thx with respect to the scaled field x is √thx/(2·thx − 1). This is the static differential conductivity in units of the conductivity at Tₑ = T₀. -/
theorem differential_conductivity_of_scaled_current (x thx : ℝ) (hx : 0 < x) (hne : 2 * thx - 1 ≠ 0)
    (ethx : thx = (1 + √(1 + 4 * x ^ 2)) / 2) :
    deriv (fun x ↦ x / √((1 + √(1 + 4 * x ^ 2)) / 2)) x = √thx / (2 * thx - 1) := by
  subst ethx
  have hder : HasDerivAt (fun x ↦ x / √((1 + √(1 + 4 * x ^ 2)) / 2)) _ x :=
    (hasDerivAt_id' _).fun_div ((((((((hasDerivAt_id' _).fun_pow 2).const_mul 4).const_add 1).sqrt (by positivity)).const_add 1).div_const 2).sqrt (by positivity)) (by positivity)
  rw [hder.deriv]
  grind

/-- For at' = −(t − 1)/(2(2t − 1)), the source, feedback and energy-exchange terms of the low-frequency noise along the field, relative to the noise across it, add up to t(9t − 5)/(4(2t − 1)²). -/
theorem low_frequency_noise_ratio_from_feedback_and_exchange (t at' : ℝ) (ht : 0 < t) (hne : 2 * (2 * t - 1) ≠ 0) (hne1 : t - 1 ≠ 0)
    (hne2 : 4 * (2 * t - 1) ^ 2 ≠ 0) (eat' : at' = (-(t - 1)) / (2 * (2 * t - 1))) :
    1 + 2 * at' + at' ^ 2 + at' ^ 2 / (t - 1) = t * (9 * t - 5) / (4 * (2 * t - 1) ^ 2) := by
  subst eat'
  grind

/-- Subtracting the relative noise reduction (t − 1)(7t − 4)/(4(2t − 1)²) from one gives the low-frequency ratio of longitudinal to transverse noise in the form t(9t − 5)/(4(2t − 1)²). -/
theorem low_frequency_noise_ratio_from_reduction (t : ℝ) (ht : 0 < t) (hne : 4 * (2 * t - 1) ^ 2 ≠ 0) :
    1 - (t - 1) * (7 * t - 4) / (4 * (2 * t - 1) ^ 2) = t * (9 * t - 5) / (4 * (2 * t - 1) ^ 2) := by
  grind

end HotElectronNoiseAndConductionWith
